import Mathlib

/-!
# Current and charge of a resistively shielded capacitive load

A driver feeds a load of two capacitors and a resistor. The capacitance C2 connects the driver output to ground, the resistance R connects the output to a far node, and the capacitance C1 connects the far node to ground. R, C1 and C2 are constant, and both capacitors are uncharged at time 0. The output voltage rises linearly from 0 to V in the ramp duration T, so at time t during the ramp it is V·t/T.

At this time, u is the voltage of the far node, measured from ground, and cur is the current from the driver into the load. Cf is the effective capacitance: the single grounded capacitor that, driven by the same ramp, has taken the same charge as the load at the end of the ramp. The formulas for u and Cf enter the theorems as hypotheses.
-/

open Real

namespace CurrentAndChargeOfAResistively

/-- The current into C2 and the current through R add up to the driver current V/T · (C2 + C1·(1 − exp(−t/(R·C1)))). -/
theorem driver_current_during_ramp (t T V C1 C2 R u cur : ℝ) (ht : 0 < t) (hT : 0 < T) (hV : 0 < V) (hC1 : 0 < C1)
    (hC2 : 0 < C2) (hR : 0 < R) (eu : u = V / T * (t - R * C1 * (1 - exp ((-t) / (R * C1)))))
    (ecur : cur = C2 * V / T + (V * t / T - u) / R) :
    cur = V / T * (C2 + C1 * (1 - exp ((-t) / (R * C1)))) := by
  subst ecur eu
  field_simp
  ring

/-- At time t during the ramp, the charge on the effective capacitor Cf minus the total charge on C2 and C1 equals V·R·C1²/T · (1 − exp(−t/(R·C1)) − t/T · (1 − exp(−T/(R·C1)))). -/
theorem effective_capacitor_charge_sub_load_charge (t T V C1 C2 R Cf u : ℝ) (ht : 0 < t) (hT : 0 < T) (hV : 0 < V) (hC1 : 0 < C1)
    (hC2 : 0 < C2) (hR : 0 < R)
    (eCf : Cf = C2 + C1 * (1 - R * C1 / T * (1 - exp ((-T) / (R * C1)))))
    (eu : u = V / T * (t - R * C1 * (1 - exp ((-t) / (R * C1))))) :
    Cf * V * t / T - (C2 * V * t / T + C1 * u) = V * R * C1 ^ 2 / T * (1 - exp ((-t) / (R * C1)) - t / T * (1 - exp ((-T) / (R * C1)))) := by
  subst eu eCf
  ring

end CurrentAndChargeOfAResistively
